import Mathlib

/-!
# Bound polarisation charge in a linearly graded N-polar AlGaN layer

A wurtzite AlₓGa₁₋ₓN layer of thickness L is grown N-polar on GaN and is coherently strained to it. Its Al fraction rises linearly with the height z along the growth direction, x = X·z/L, from 0 at the bottom to X at the top. The zero-field polarisation along the crystal direction +c is assumed to depend on the local composition alone: P_c(x) = P0 − a·x − b·x², where P0 is the value for GaN and a and b are constant coefficients. The component P_z along the growth direction is +P_c in Ga-polar growth and −P_c in N-polar growth. The bound charge density is −dP_z/dz, and rhoN denotes its value at height z in the N-polar layer. The quantities z, L, X, P0, a and b are taken to be positive.
-/

open Real

namespace BoundPolarisationChargeInALinearly

/-- In the linearly graded N-polar layer, the bound charge density at height z is rhoN = −(X/L)·(a + 2·b·X·z/L). -/
theorem n_polar_bound_charge_density (z L X P0 a b rhoN : ℝ) (hz : 0 < z) (hL : 0 < L) (hX : 0 < X) (hP0 : 0 < P0)
    (ha : 0 < a) (hb : 0 < b)
    (erhoN : rhoN = -deriv (fun z ↦ -(P0 - a * (X * z / L) - b * (X * z / L) ^ 2)) z) :
    rhoN = (-(X / L)) * (a + 2 * b * X * z / L) := by
  subst erhoN
  have hder : HasDerivAt (fun z ↦ -(P0 - a * (X * z / L) - b * (X * z / L) ^ 2)) _ z :=
    ((((((hasDerivAt_id' _).const_mul X).div_const L).const_mul a).const_sub P0).fun_sub (((((hasDerivAt_id' _).const_mul X).div_const L).fun_pow 2).const_mul b)).fun_neg
  rw [hder.deriv]
  ring

/-- A Ga-polar layer graded linearly from X down to 0, which is the N-polar layer turned upside down, has at height L − z the same bound charge density as the N-polar layer has at height z. -/
theorem reversed_ga_polar_grade_has_same_bound_charge_density (z L X P0 a b rhoN : ℝ) (hz : 0 < z) (hL : 0 < L) (hX : 0 < X) (hP0 : 0 < P0)
    (ha : 0 < a) (hb : 0 < b)
    (erhoN : rhoN = -deriv (fun z ↦ -(P0 - a * (X * z / L) - b * (X * z / L) ^ 2)) z) :
    -deriv (fun z ↦ P0 - a * (X * (1 - z / L)) - b * (X * (1 - z / L)) ^ 2) (L - z) = rhoN := by
  subst erhoN
  have hder1 : HasDerivAt (fun z ↦ P0 - a * (X * (1 - z / L)) - b * (X * (1 - z / L)) ^ 2) _ (L - z) :=
    ((((((hasDerivAt_id' _).div_const L).const_sub 1).const_mul X).const_mul a).const_sub P0).fun_sub ((((((hasDerivAt_id' _).div_const L).const_sub 1).const_mul X).fun_pow 2).const_mul b)
  have hder2 : HasDerivAt (fun z ↦ -(P0 - a * (X * z / L) - b * (X * z / L) ^ 2)) _ z :=
    ((((((hasDerivAt_id' _).const_mul X).div_const L).const_mul a).const_sub P0).fun_sub (((((hasDerivAt_id' _).const_mul X).div_const L).fun_pow 2).const_mul b)).fun_neg
  rw [hder1.deriv, hder2.deriv]
  field_simp
  ring

end BoundPolarisationChargeInALinearly
